import Mathlib

/-!
# Parameter sensitivities of first-order loss and Langmuir growth

A precursor gas for film deposition is described by two rate laws. In a closed chamber at constant volume and temperature it is lost by a first-order process with rate constant k > 0. The signal at time t > 0, divided by its initial value, is exp(−k·t).

In film growth, the rate is proportional to a Langmuir coverage and equals ks·Kc·p/(1 + Kc·p). Here p > 0 is the precursor pressure, Kc > 0 the adsorption constant and ks > 0 the growth rate at full coverage. The coverage is u = Kc·p/(1 + Kc·p), and rb is the derivative of the growth rate with respect to Kc at fixed ks and p.

The sensitivity of a signal or rate to a parameter is its derivative with respect to that parameter.
-/

open Real

namespace ParameterSensitivitiesOfFirstOrderLoss

/-- The derivative of the normalised signal exp(−k·t) with respect to the rate constant k, at fixed time t, is −t·exp(−k·t). -/
theorem first_order_signal_sensitivity_to_rate_constant (k t : ℝ) (hk : 0 < k) (ht : 0 < t) :
    deriv (fun k ↦ exp ((-k) * t)) k = (-t) * exp ((-k) * t) := by
  have hder : HasDerivAt (fun k ↦ exp ((-k) * t)) _ k :=
    ((hasDerivAt_id' _).fun_neg.mul_const t).exp
  rw [hder.deriv]
  ring

/-- The sensitivity rb of the growth rate to the adsorption constant Kc, written in terms of the coverage u, is (ks/Kc)·u·(1 − u). -/
theorem langmuir_growth_rate_sensitivity_to_adsorption_constant (ks Kc p rb u : ℝ) (hks : 0 < ks) (hKc : 0 < Kc) (hp : 0 < p)
    (erb : rb = deriv (fun Kc ↦ ks * Kc * p / (1 + Kc * p)) Kc)
    (eu : u = Kc * p / (1 + Kc * p)) :
    rb = ks / Kc * u * (1 - u) := by
  subst eu erb
  have hder : HasDerivAt (fun Kc ↦ ks * Kc * p / (1 + Kc * p)) _ Kc :=
    (((hasDerivAt_id' _).const_mul ks).mul_const p).fun_div (((hasDerivAt_id' _).mul_const p).const_add 1) (by positivity)
  rw [hder.deriv]
  field_simp

end ParameterSensitivitiesOfFirstOrderLoss
